import Mathlib

/-!
# Third-order free energy and entropy of a Heisenberg paramagnet

Quantum spins with spin quantum number S (spin operators in units of ħ) sit on a lattice without an applied field. Nearest neighbours interact through H = −J ∑ 𝐒ᵢ·𝐒ⱼ, with each pair counted once and J independent of temperature. In the paramagnetic state the free energy is expanded in powers of 1/(kT). Its third-order term per site is ⟨H³⟩/(6N(kT)²), where N is the number of sites and ⟨…⟩ is the average over all spin states with equal weight. The premise for the third moment is ⟨H³⟩/N = −J³(zpX³/9 − zX²/12).

Js is the exchange constant J > 0, which favours parallel spins, and ts is the thermal energy kT. Xs is X = S(S+1), zs is the number z of nearest neighbours of a site, and ps is the number p of common neighbours shared by the two ends of a bond. F3s is the third-order term of the free energy per site.
-/

open Real

namespace ThirdOrderFreeEnergyAndEntropy

/-- Dividing the given third moment of the exchange energy per site by 6(kT)² gives the third-order free energy per site, −zJ³X²(4pX − 3)/(216(kT)²). -/
theorem third_order_free_energy_from_third_moment (Js ts Xs zs ps F3s : ℝ) (hJs : 0 < Js) (hts : 0 < ts) (hXs : 0 < Xs) (hzs : 0 < zs)
    (hps : 0 < ps)
    (eF3s : F3s = (-zs) * Js ^ 3 * Xs ^ 2 * (4 * ps * Xs - 3) / (216 * ts ^ 2)) :
    (-Js ^ 3) * (zs * ps * Xs ^ 3 / 9 - zs * Xs ^ 2 / 12) / (6 * ts ^ 2) = F3s := by
  subst eF3s
  ring

/-- The negative derivative of the third-order free energy per site with respect to kT is −zJ³X²(4pX − 3)/(108(kT)³). This is the third-order entropy per site in units of k. -/
theorem third_order_entropy_from_free_energy_derivative (Js ts Xs zs ps : ℝ) (hJs : 0 < Js) (hts : 0 < ts) (hXs : 0 < Xs) (hzs : 0 < zs)
    (hps : 0 < ps) :
    -deriv (fun ts ↦ (-zs) * Js ^ 3 * Xs ^ 2 * (4 * ps * Xs - 3) / (216 * ts ^ 2)) ts = (-zs) * Js ^ 3 * Xs ^ 2 * (4 * ps * Xs - 3) / (108 * ts ^ 3) := by
  have hder : HasDerivAt (fun ts ↦ (-zs) * Js ^ 3 * Xs ^ 2 * (4 * ps * Xs - 3) / (216 * ts ^ 2)) _ ts :=
    (hasDerivAt_const _ ((-zs) * Js ^ 3 * Xs ^ 2 * (4 * ps * Xs - 3))).fun_div (((hasDerivAt_id' _).fun_pow 2).const_mul 216) (by positivity)
  rw [hder.deriv]
  field_simp
  ring

end ThirdOrderFreeEnergyAndEntropy
